import Mathlib

/-!
# Charge neutrality level of an oxide in the two-level model

An oxide with independent electrons at zero temperature couples weakly and uniformly to a wide-band electron reservoir. To first order in the coupling, its charge neutrality level is the zero in the gap of the averaged Green function g(E) = ∫ρ(ε)/(E−ε) dε, where ρ is the density of states. In expanding 1/(E−ε), a is E minus a band's centroid, and b is that centroid minus the state energy ε.

Each band is lumped into one level at its centroid: ev is the valence centroid, ev+Dl the conduction centroid, and Dl their positive separation. The positive weights nv and nc count valence and conduction states per formula unit and spin. Then g becomes g_L(E) = nv/(E−ev) + nc/(E−ev−Dl). The model's neutrality level, assumed to lie in the gap, is E₀ = (nv·(ev+Dl) + nc·ev)/(nv+nc).
-/

open Real

namespace ChargeNeutralityLevelOfAnOxide

/-- For an energy E above a band's centroid (a > 0) and a state energy ε below it (b > 0), 1/(E−ε) = 1/(a+b) equals the centroid term 1/a, plus the linear term −b/a², plus the exact remainder b²/(a²(a+b)). -/
theorem resolvent_expansion_about_centroid (a b : ℝ) (ha : 0 < a) (hb : 0 < b) :
    1 / (a + b) = 1 / a - b / a ^ 2 + b ^ 2 / (a ^ 2 * (a + b)) := by
  field_simp
  ring

/-- At E₀, the valence weight divided by the distance to the valence centroid equals the conduction weight divided by the distance to the conduction centroid, both distances being assumed nonzero. That is, g_L(E₀) = 0. -/
theorem valence_and_conduction_terms_balance_at_neutrality_level (ev nv nc Dl : ℝ) (hnv : 0 < nv) (hnc : 0 < nc) (hDl : 0 < Dl)
    (hne : (nv * (ev + Dl) + nc * ev) / (nv + nc) - ev ≠ 0)
    (hne1 : ev + Dl - (nv * (ev + Dl) + nc * ev) / (nv + nc) ≠ 0) :
    nv / ((nv * (ev + Dl) + nc * ev) / (nv + nc) - ev) = nc / (ev + Dl - (nv * (ev + Dl) + nc * ev) / (nv + nc)) := by
  grind

/-- At fixed centroids and fixed conduction weight nc, the derivative of E₀ with respect to the valence weight nv is nc·Dl/(nv+nc)². -/
theorem deriv_neutrality_level_wrt_valence_weight (ev nv nc Dl : ℝ) (hnv : 0 < nv) (hnc : 0 < nc) (hDl : 0 < Dl) :
    deriv (fun nv ↦ (nv * (ev + Dl) + nc * ev) / (nv + nc)) nv = nc * Dl / (nv + nc) ^ 2 := by
  have hder : HasDerivAt (fun nv ↦ (nv * (ev + Dl) + nc * ev) / (nv + nc)) _ nv :=
    (((hasDerivAt_id' _).mul_const (ev + Dl)).add_const (nc * ev)).fun_div ((hasDerivAt_id' _).add_const nc) (by positivity)
  rw [hder.deriv]
  ring

/-- E₀ minus the midpoint of the two centroids equals (nv−nc)·Dl/(2(nv+nc)). -/
theorem neutrality_level_offset_from_centroid_midpoint (ev nv nc Dl : ℝ) (hnv : 0 < nv) (hnc : 0 < nc) (hDl : 0 < Dl) :
    (nv * (ev + Dl) + nc * ev) / (nv + nc) - (2 * ev + Dl) / 2 = (nv - nc) * Dl / (2 * (nv + nc)) := by
  field_simp
  ring

/-- With the distances from E₀ to the valence and conduction centroids written as nv·Dl/(nv+nc) and nc·Dl/(nv+nc), the valence weight over its cubed distance minus the conduction weight over its cubed distance equals −(nv+nc)³(nv²−nc²)/(nv²·nc²·Dl³). -/
theorem difference_of_weights_over_cubed_distances (nv nc Dl : ℝ) (hnv : 0 < nv) (hnc : 0 < nc) (hDl : 0 < Dl) :
    nv / (nv * Dl / (nv + nc)) ^ 3 - nc / (nc * Dl / (nv + nc)) ^ 3 = (-(nv + nc) ^ 3) * (nv ^ 2 - nc ^ 2) / (nv ^ 2 * nc ^ 2 * Dl ^ 3) := by
  field_simp
  ring

end ChargeNeutralityLevelOfAnOxide
